import Mathlib

/-!
# Reset energy of a phase-change cell under a constant-power pulse

A model phase-change cell has a single temperature, a constant thermal resistance Rs to its surroundings and a constant heat capacity Cs. No latent heat is supplied. Starting at ambient temperature, the cell is heated with constant power P. Its temperature rise above ambient, th, obeys the heat balance Cs · d(th)/dt = P − th/Rs, with thermal time constant τ = Rs·Cs. In the first theorem, t is the time since the pulse began. In the second, t is the pulse width, and D is the melting temperature minus the ambient temperature. If the power is chosen so that melting is just reached at the end of the pulse, then D = P·Rs·(1 − exp(−t/τ)), and the heat put into the cell, the reset energy, is E = P·t = D·t/(Rs·(1 − exp(−t/τ))).
-/

open Real

namespace ResetEnergyOfAPhaseChange

/-- The temperature rise th = P·Rs·(1 − exp(−t/(Rs·Cs))) satisfies the heat balance: Cs times its derivative with respect to time t equals the heating power P minus the heat loss rate th/Rs. -/
theorem exponential_temperature_rise_satisfies_heat_balance (P Rs Cs t th : ℝ) (hP : 0 < P) (hRs : 0 < Rs) (hCs : 0 < Cs) (ht : 0 < t)
    (eth : th = P * Rs * (1 - exp ((-t) / (Rs * Cs)))) :
    Cs * deriv (fun t ↦ P * Rs * (1 - exp ((-t) / (Rs * Cs)))) t = P - th / Rs := by
  subst eth
  have hder : HasDerivAt (fun t ↦ P * Rs * (1 - exp ((-t) / (Rs * Cs)))) _ t :=
    (((hasDerivAt_id' _).fun_neg.div_const (Rs * Cs)).exp.const_sub 1).const_mul (P * Rs)
  rw [hder.deriv]
  field_simp
  ring

/-- The reset energy expression D·t/(Rs·(1 − exp(−t/(Rs·Cs)))) equals Cs·D, the heat stored at the melting temperature, times x/(1 − exp(−x)), where x = t/(Rs·Cs) is the pulse width in units of the thermal time constant. -/
theorem reset_energy_in_terms_of_scaled_pulse_width (Rs Cs t D : ℝ) (hRs : 0 < Rs) (hCs : 0 < Cs) (ht : 0 < t) (hD : 0 < D)
    (hne : Rs * (1 - exp ((-t) / (Rs * Cs))) ≠ 0) (hne1 : 1 - exp ((-t) / (Rs * Cs)) ≠ 0) :
    D * t / (Rs * (1 - exp ((-t) / (Rs * Cs)))) = Cs * D * (t / (Rs * Cs)) / (1 - exp ((-t) / (Rs * Cs))) := by
  field_simp

end ResetEnergyOfAPhaseChange
